import Mathlib

/-!
# Coagulation of an aerosol: total cluster number and the Brownian kernel

Clusters in a uniform, closed aerosol merge in pairs and never break up. With a constant kernel kc, their total number per unit volume N obeys dN/dt = −½·kc·N²; ni is its initial value and tt the time.

For the Brownian kernel, clusters are spheres that diffuse independently and stick at contact, and diffusion towards a chosen sphere is steady. Here r is the distance from its centre, b the centre distance at contact (the sum of the radii), and dd the sum of the two diffusion coefficients. The kernel is 4π·b·dd. The radii are ri and rj. A sphere of radius ri has the Stokes–Einstein diffusion coefficient kt·cc/(6π·et·ri), where kt is Boltzmann's constant times temperature, cc a slip factor common to all clusters, and et the gas viscosity. All quantities are positive.
-/

open Real

namespace CoagulationOfAnAerosolTotalCluster

/-- At positive times, the total cluster number N = ni/(1 + kc·ni·tt/2) satisfies dN/dt = −½·kc·N². -/
theorem total_number_satisfies_coagulation_rate_equation (kc ni tt : ℝ) (hkc : 0 < kc) (hni : 0 < ni) (htt : 0 < tt) :
    deriv (fun tt ↦ ni / (1 + kc * ni * tt / 2)) tt = (-kc) / 2 * (ni / (1 + kc * ni * tt / 2)) ^ 2 := by
  have hder : HasDerivAt (fun tt ↦ ni / (1 + kc * ni * tt / 2)) _ tt :=
    (hasDerivAt_const _ ni).fun_div ((((hasDerivAt_id' _).const_mul (kc * ni)).div_const 2).const_add 1) (by positivity)
  rw [hder.deriv]
  field_simp
  ring

/-- For the concentration profile 1 − b/r, relative to the concentration far away, the inward diffusive flow through a sphere of radius r is 4π·dd·b, whatever r is. -/
theorem inward_diffusive_flow_independent_of_radius (r b dd : ℝ) (hr : 0 < r) (hb : 0 < b) (hdd : 0 < dd) :
    4 * π * r ^ 2 * dd * deriv (fun r ↦ 1 - b / r) r = 4 * π * dd * b := by
  have hder : HasDerivAt (fun r ↦ 1 - b / r) _ r :=
    ((hasDerivAt_const _ b).fun_div (hasDerivAt_id' _) (by positivity)).const_sub 1
  rw [hder.deriv]
  field_simp
  ring

/-- With Stokes–Einstein diffusion coefficients, the kernel for spheres of radii ri and rj equals (2·kt·cc/(3·et))·(ri + rj)²/(ri·rj). -/
theorem brownian_kernel_from_stokes_einstein_coefficients (ri rj kt cc et : ℝ) (hri : 0 < ri) (hrj : 0 < rj) (hkt : 0 < kt) (hcc : 0 < cc)
    (het : 0 < et) :
    4 * π * (ri + rj) * (kt * cc / (6 * π * et * ri) + kt * cc / (6 * π * et * rj)) = 2 * kt * cc / (3 * et) * (ri + rj) ^ 2 / (ri * rj) := by
  field_simp
  ring

/-- For two spheres of equal radius, the Brownian kernel is 8·kt·cc/(3·et), whatever the radius. -/
theorem equal_sphere_kernel_independent_of_radius (ri kt cc et : ℝ) (hri : 0 < ri) (hkt : 0 < kt) (hcc : 0 < cc) (het : 0 < et) :
    4 * π * (2 * ri) * (2 * kt * cc / (6 * π * et * ri)) = 8 * kt * cc / (3 * et) := by
  field_simp
  ring

/-- The factor (ri + rj)²/(4·ri·rj), which is the Brownian kernel divided by its value for equal radii, equals 9/8 for rj = 2·ri. -/
theorem kernel_ratio_for_double_radius_is_nine_eighths (ri : ℝ) (hri : 0 < ri) :
    (ri + 2 * ri) ^ 2 / (4 * ri * 2 * ri) = 9 / 8 := by
  field_simp
  ring

end CoagulationOfAnAerosolTotalCluster
